import Mathlib

/-!
# Precursor-mediated sticking at steps with a finite capture rate

Gas molecules are trapped uniformly on equal terraces of width L into a mobile precursor state, in which they diffuse and desorb. They chemisorb only at the steps bounding the terraces. The precursor is dilute and stationary, and both edges of a terrace capture alike.

The diffusion length lam is the square root of diffusion coefficient times precursor lifetime, and x is the distance from the middle of the terrace. Site rows parallel to the step are spaced by bb, which is much smaller than lam. The capture rate from the row next to the step, divided by the hop rate to the next row on a given side, is r. The length ell is the edge density divided by the inward density gradient there. The sticking probability per trapped molecule is sid for perfectly absorbing steps (ell = 0), and sid/(1 + ep) in general, with ep = (ell/lam)·tanh(L/(2·lam)).
-/

open Real

namespace PrecursorMediatedStickingAtStepsWith

/-- If the density is 1 in the row next to the step and 1 − r in a fictitious row beyond it, the ratio of the edge density (their mean) to the inward gradient (their difference over the row spacing) is bb·(1/r − 1/2). -/
theorem edge_density_over_gradient_from_capture_ratio (r bb : ℝ) (hr : 0 < r) (hbb : 0 < bb) (hne : (1 - (1 - r)) / bb ≠ 0) :
    (1 - r + 1) / 2 / ((1 - (1 - r)) / bb) = bb * (1 / r - 1 / 2) := by
  grind

/-- The precursor density profile, in units of its value far from any step, satisfies the finite-capture condition at the edge x = L/2: the density plus ell times its derivative in x is zero. -/
theorem precursor_profile_satisfies_edge_condition (L lam ell : ℝ) (hL : 0 < L) (hlam : 0 < lam) (hell : 0 < ell) :
    1 - cosh (L / 2 / lam) / (cosh (L / (2 * lam)) + ell / lam * sinh (L / (2 * lam))) + ell * deriv (fun x ↦ 1 - cosh (x / lam) / (cosh (L / (2 * lam)) + ell / lam * sinh (L / (2 * lam)))) (L / 2) = 0 := by
  have hder : HasDerivAt (fun x ↦ 1 - cosh (x / lam) / (cosh (L / (2 * lam)) + ell / lam * sinh (L / (2 * lam)))) _ (L / 2) :=
    (((hasDerivAt_id' _).div_const lam).cosh.div_const (cosh (L / (2 * lam)) + ell / lam * sinh (L / (2 * lam)))).const_sub 1
  rw [hder.deriv]
  field_simp
  ring

/-- The derivative of the sticking probability per trapped molecule with respect to ell, taken at ell = 0, is −sid·tanh(L/(2·lam))/lam. -/
theorem sticking_slope_at_perfect_absorption (L lam sid : ℝ) (hL : 0 < L) (hlam : 0 < lam)
    (hne : 1 + 0 / lam * tanh (L / (2 * lam)) ≠ 0)
    (esid : sid = 2 * lam / L * tanh (L / (2 * lam))) :
    deriv (fun ell ↦ 2 * lam / L * tanh (L / (2 * lam)) / (1 + ell / lam * tanh (L / (2 * lam)))) 0 = (-sid) * tanh (L / (2 * lam)) / lam := by
  subst esid
  have hder : HasDerivAt (fun ell ↦ 2 * lam / L * tanh (L / (2 * lam)) / (1 + ell / lam * tanh (L / (2 * lam)))) _ 0 :=
    (hasDerivAt_const _ (2 * lam / L * tanh (L / (2 * lam)))).fun_div ((((hasDerivAt_id' _).div_const lam).mul_const (tanh (L / (2 * lam)))).const_add 1) (by positivity)
  rw [hder.deriv]
  ring

/-- The full reduction factor of the sticking, 1/(1 + ep), exceeds its first-order form 1 − ep by exactly ep²/(1 + ep). -/
theorem remainder_of_first_order_sticking_factor (ep : ℝ) (hep : 0 < ep) :
    1 / (1 + ep) - (1 - ep) = ep ^ 2 / (1 + ep) := by
  field_simp
  ring

end PrecursorMediatedStickingAtStepsWith
